import Mathlib

/-!
# Transfer of showerhead ripple to titanium nitride growth

Dilute TiCl₄ diffuses, steadily and without gas-phase reaction, across a gap of height Hs from a showerhead (z = Hs) to a wafer (z = 0), growing TiN. Ds is the constant diffusivity, ks the first-order surface rate constant, Jw the flux into the wafer. The showerhead concentration is ca + cb·cos(qx), with x the lateral position and q = 2π/pitch. With u = q·Hs, Damköhler number Da = ks·Hs/Ds and b = ks/(Ds·q) = Da/u, the profile solving Laplace's equation is

c(x,z) = ca·(1 + ks·z/Ds)/(1 + Da) + cb·(cosh(qz) + b·sinh(qz))·cos(qx)/(cosh(u) + Da·sinh(u)/u).

The growth rate is proportional to Jw. The transfer factor Tf is the relative growth ripple (amplitude over mean) divided by cb/ca. Te estimates Tf by dropping the decaying exponentials from its denominator. The parameters and x are taken positive.
-/

open Real

namespace TransferOfShowerheadRippleToTitanium

/-- At the showerhead, z = Hs, the concentration profile equals the imposed concentration ca + cb·cos(qx). -/
theorem profile_meets_showerhead_condition (x q Hs ks Ds ca cb : ℝ) (hx : 0 < x) (hq : 0 < q) (hHs : 0 < Hs) (hks : 0 < ks)
    (hDs : 0 < Ds) (hca : 0 < ca) (hcb : 0 < cb) :
    ca * (1 + ks * Hs / Ds) / (1 + ks * Hs / Ds) + cb * (cosh (q * Hs) + ks / (Ds * q) * sinh (q * Hs)) * cos (q * x) / (cosh (q * Hs) + ks * Hs / Ds * sinh (q * Hs) / (q * Hs)) = ca + cb * cos (q * x) := by
  field_simp

/-- For the concentration profile, the diffusive flux Jw = Ds·∂c/∂z at the wafer equals the first-order consumption rate ks·c(x,0). -/
theorem profile_meets_wafer_flux_condition (x q Hs ks Ds ca cb Jw : ℝ) (hx : 0 < x) (hq : 0 < q) (hHs : 0 < Hs) (hks : 0 < ks)
    (hDs : 0 < Ds) (hca : 0 < ca) (hcb : 0 < cb)
    (eJw : Jw = Ds * deriv (fun z ↦ ca * (1 + ks * z / Ds) / (1 + ks * Hs / Ds) + cb * (cosh (q * z) + ks / (Ds * q) * sinh (q * z)) * cos (q * x) / (cosh (q * Hs) + ks * Hs / Ds * sinh (q * Hs) / (q * Hs))) 0) :
    Jw = ks * (ca * (1 + ks * 0 / Ds) / (1 + ks * Hs / Ds) + cb * (cosh (q * 0) + ks / (Ds * q) * sinh (q * 0)) * cos (q * x) / (cosh (q * Hs) + ks * Hs / Ds * sinh (q * Hs) / (q * Hs))) := by
  subst eJw
  have hder : HasDerivAt (fun z ↦ ca * (1 + ks * z / Ds) / (1 + ks * Hs / Ds) + cb * (cosh (q * z) + ks / (Ds * q) * sinh (q * z)) * cos (q * x) / (cosh (q * Hs) + ks * Hs / Ds * sinh (q * Hs) / (q * Hs))) _ 0 :=
    ((((((hasDerivAt_id' _).const_mul ks).div_const Ds).const_add 1).const_mul ca).div_const (1 + ks * Hs / Ds)).fun_add ((((((hasDerivAt_id' _).const_mul q).cosh.fun_add (((hasDerivAt_id' _).const_mul q).sinh.const_mul (ks / (Ds * q)))).const_mul cb).mul_const (cos (q * x))).div_const (cosh (q * Hs) + ks * Hs / Ds * sinh (q * Hs) / (q * Hs)))
  rw [hder.deriv]
  simp only [Real.sinh_eq, Real.cosh_eq, Real.tanh_eq_sinh_div_cosh]
  field_simp
  ring

/-- The reciprocal of the transfer factor is the weighted mean of cosh(u) and sinh(u)/u, with weights 1 − Da/(1 + Da) and Da/(1 + Da) respectively. -/
theorem inverse_transfer_factor_is_weighted_mean (u Da Tf : ℝ) (hu : 0 < u) (hDa : 0 < Da)
    (eTf : Tf = (1 + Da) / (cosh u + Da * sinh u / u)) :
    1 / Tf = (1 - Da / (1 + Da)) * cosh u + Da / (1 + Da) * sinh u / u := by
  subst eTf
  field_simp
  ring

/-- At fixed u, the derivative of the transfer factor with respect to Da is (cosh(u) − sinh(u)/u)/(cosh(u) + Da·sinh(u)/u)². -/
theorem transfer_factor_derivative_in_damkohler_number (u Da : ℝ) (hu : 0 < u) (hDa : 0 < Da) :
    deriv (fun Da ↦ (1 + Da) / (cosh u + Da * sinh u / u)) Da = (cosh u - sinh u / u) / (cosh u + Da * sinh u / u) ^ 2 := by
  have hder : HasDerivAt (fun Da ↦ (1 + Da) / (cosh u + Da * sinh u / u)) _ Da :=
    ((hasDerivAt_id' _).const_add 1).fun_div ((((hasDerivAt_id' _).mul_const (sinh u)).div_const u).const_add (cosh u)) (by positivity)
  rw [hder.deriv]
  ring

/-- With Da = b·u and b fixed, as when only the gap changes, the derivative of the transfer factor with respect to u is −((1 + b·u)·sinh(u) + b²·(u·cosh(u) − sinh(u)))/(cosh(u) + b·sinh(u))². -/
theorem transfer_factor_derivative_in_u_at_fixed_b (u b : ℝ) (hu : 0 < u) (hb : 0 < b) :
    deriv (fun u ↦ (1 + b * u) / (cosh u + b * u * sinh u / u)) u = (-((1 + b * u) * sinh u + b ^ 2 * (u * cosh u - sinh u))) / (cosh u + b * sinh u) ^ 2 := by
  have hder : HasDerivAt (fun u ↦ (1 + b * u) / (cosh u + b * u * sinh u / u)) _ u :=
    (((hasDerivAt_id' _).const_mul b).const_add 1).fun_div ((hasDerivAt_id' _).cosh.fun_add ((((hasDerivAt_id' _).const_mul b).fun_mul (hasDerivAt_id' _).sinh).fun_div (hasDerivAt_id' _) (by positivity))) (by positivity)
  rw [hder.deriv]
  field_simp
  ring

/-- The transfer factor equals 1 + Da divided by the product of cosh(u) and 1 + Da·tanh(u)/u. -/
theorem transfer_factor_tanh_form (u Da Tf : ℝ) (hu : 0 < u) (hDa : 0 < Da)
    (eTf : Tf = (1 + Da) / (cosh u + Da * sinh u / u)) :
    Tf = (1 + Da) / (cosh u * (1 + Da * tanh u / u)) := by
  subst eTf
  rw [Real.tanh_eq_sinh_div_cosh]
  field_simp

/-- Doubling Da at fixed u, as when the rate constant doubles, multiplies the estimate Te by (1 + 2·Da)/(1 + Da) · (u + Da)/(u + 2·Da). -/
theorem estimated_ripple_ratio_for_doubled_rate_constant (u Da Te : ℝ) (hu : 0 < u) (hDa : 0 < Da)
    (eTe : Te = 2 * (1 + Da) * exp (-u) / (1 + Da / u)) :
    2 * (1 + 2 * Da) * exp (-u) / (1 + 2 * Da / u) / Te = (1 + 2 * Da) / (1 + Da) * (u + Da) / (u + 2 * Da) := by
  subst eTe
  field_simp

/-- Halving Da at fixed u, as when the diffusivity doubles, multiplies the estimate Te by (1 + Da/2)/(1 + Da) · (u + Da)/(u + Da/2). -/
theorem estimated_ripple_ratio_for_doubled_diffusivity (u Da Te : ℝ) (hu : 0 < u) (hDa : 0 < Da)
    (eTe : Te = 2 * (1 + Da) * exp (-u) / (1 + Da / u)) :
    2 * (1 + Da / 2) * exp (-u) / (1 + Da / 2 / u) / Te = (1 + Da / 2) / (1 + Da) * (u + Da) / (u + Da / 2) := by
  subst eTe
  field_simp

end TransferOfShowerheadRippleToTitanium
